import Mathlib

/-!
# Bond-order-conservation barrier for dissociation on a surface

An adsorbed molecule AB dissociates into adsorbed atoms A and B. Dab is the dissociation energy of free AB; QA, QB, QAB are the surface binding energies of A, B, AB. An atom with binding energy Qd at distance r from its site has a Morse energy with range w, equilibrium distance r0 and bond order x = exp(−(r−r0)/w).

Premises: on a shared site the two Morse energies add and the bond orders sum to one; the transition state lies midway in energy between adsorbed AB and this pair's minimum. For −V ≤ H ≤ V the barrier is then E* = (H+V)/2, with reaction enthalpy H = Dab+QAB−QA−QB and V = QA·QB/(QA+QB).

Stot is QA+QB; pA and p both denote the share QA/Stot. The path parameter t runs from 0 (shared site) to 1 (separate sites).
-/

open Real

namespace BondOrderConservationBarrierForDissociation

/-- The Morse energy Qd·((1 − x)² − 1) equals −Qd·(2x − x²), where x = exp(−(r − r0)/w) is the bond order. -/
theorem morse_energy_in_terms_of_bond_order (r r0 w Qd : ℝ) (hr : 0 < r) (hr0 : 0 < r0) (hw : 0 < w) (hQd : 0 < Qd) :
    Qd * ((1 - exp ((-(r - r0)) / w)) ^ 2 - 1) = (-Qd) * (2 * exp ((-(r - r0)) / w) - (exp ((-(r - r0)) / w)) ^ 2) := by
  ring

/-- When A has bond order QA/(QA + QB) and B has the remainder to one, their Morse energies sum to −(QA + QB) + QA·QB/(QA + QB). -/
theorem shared_site_energy_at_proportional_bond_orders (QA QB : ℝ) (hQA : 0 < QA) (hQB : 0 < QB) :
    (-QA) * (2 * (QA / (QA + QB)) - (QA / (QA + QB)) ^ 2) - QB * (2 * (1 - QA / (QA + QB)) - (1 - QA / (QA + QB)) ^ 2) = (-(QA + QB)) + QA * QB / (QA + QB) := by
  field_simp
  ring

/-- When the missing bond orders of A and B are (1 − t)(1 − pA) and (1 − t)·pA, the energy cost relative to separate sites is (1 − t)²·QA·QB/(QA + QB). -/
theorem energy_cost_along_separation_path (t QA QB pA : ℝ) (ht : 0 < t) (hQA : 0 < QA) (hQB : 0 < QB) (epA : pA = QA / (QA + QB)) :
    QA * ((1 - t) * (1 - pA)) ^ 2 + QB * ((1 - t) * pA) ^ 2 = (1 - t) ^ 2 * QA * QB / (QA + QB) := by
  subst epA
  field_simp
  ring

/-- At fixed p, Dab and QAB, with V written as Stot·p(1 − p), the derivative of the midpoint barrier with respect to Stot divided by that of the reaction enthalpy is (1 − p(1 − p))/2. -/
theorem barrier_enthalpy_slope_at_fixed_share (p QAB Dab Stot : ℝ) (hp : 0 < p) (hQAB : 0 < QAB) (hDab : 0 < Dab) (hStot : 0 < Stot)
    (hne : deriv (fun Stot ↦ Dab + QAB - Stot) Stot ≠ 0) :
    deriv (fun Stot ↦ (Dab + QAB - Stot + Stot * p * (1 - p)) / 2) Stot / deriv (fun Stot ↦ Dab + QAB - Stot) Stot = (1 - p * (1 - p)) / 2 := by
  have hder1 : HasDerivAt (fun Stot ↦ (Dab + QAB - Stot + Stot * p * (1 - p)) / 2) _ Stot :=
    (((hasDerivAt_id' _).const_sub (Dab + QAB)).fun_add (((hasDerivAt_id' _).mul_const p).mul_const (1 - p))).div_const 2
  have hder2 : HasDerivAt (fun Stot ↦ Dab + QAB - Stot) _ Stot :=
    (hasDerivAt_id' _).const_sub (Dab + QAB)
  rw [hder1.deriv, hder2.deriv]
  ring

/-- The product p(1 − p) of the two atoms' shares equals 1/4 minus the square of p − 1/2. -/
theorem share_product_eq_quarter_minus_square (p : ℝ) (hp : 0 < p) :
    p * (1 - p) = 1 / 4 - (p - 1 / 2) ^ 2 := by
  ring

end BondOrderConservationBarrierForDissociation
